import Mathlib

/-!
# Steady copper flux through a two-layer diffusion barrier

Copper diffuses in one dimension through two barrier layers, from a source at copper activity A (pure copper has activity 1) to a sink at activity zero. Layer i (i = 1, 2) has thickness Li, constant diffusion coefficient Di and constant solubility Si, the ratio of copper concentration to activity. Fick's first law holds in each layer, the interface is in local equilibrium, and no copper is consumed or released. The steady flux, in atoms per unit area and time, is then J12 = A/(r1 + r2), with the permeation resistances ri = Li/(Di·Si).

For the temperature dependence, Di and Si follow Arrhenius laws. The resistances are then written qi = pi·exp(b·Ei), where b = 1/(k_B·T), Ei is the sum of migration energy and solution energy in layer i, and pi is the temperature-independent prefactor of the resistance.
-/

open Real

namespace SteadyCopperFluxThroughATwo

/-- The derivative of the logarithm of the steady flux with respect to L1, multiplied by L1, is minus the share of layer 1 in the total resistance. -/
theorem flux_sensitivity_to_layer_thickness (A L1 L2 D1 D2 S1 S2 r1 r2 : ℝ) (hA : 0 < A) (hL1 : 0 < L1) (hL2 : 0 < L2) (hD1 : 0 < D1)
    (hD2 : 0 < D2) (hS1 : 0 < S1) (hS2 : 0 < S2) (er1 : r1 = L1 / (D1 * S1))
    (er2 : r2 = L2 / (D2 * S2)) :
    L1 * deriv (fun L1 ↦ log (A / (L1 / (D1 * S1) + L2 / (D2 * S2)))) L1 = (-r1) / (r1 + r2) := by
  subst er2 er1
  have hder : HasDerivAt (fun L1 ↦ log (A / (L1 / (D1 * S1) + L2 / (D2 * S2)))) _ L1 :=
    ((hasDerivAt_const _ A).fun_div (((hasDerivAt_id' _).div_const (D1 * S1)).add_const (L2 / (D2 * S2))) (by positivity)).log (by positivity)
  rw [hder.deriv]
  field_simp
  ring

/-- Doubling the thickness of layer 1 divides the steady flux by one plus the share that this layer had in the total resistance before the doubling. -/
theorem flux_after_doubling_layer_thickness (A L1 L2 D1 D2 S1 S2 r1 r2 J12 : ℝ) (hA : 0 < A) (hL1 : 0 < L1) (hL2 : 0 < L2)
    (hD1 : 0 < D1) (hD2 : 0 < D2) (hS1 : 0 < S1) (hS2 : 0 < S2) (er1 : r1 = L1 / (D1 * S1))
    (er2 : r2 = L2 / (D2 * S2)) (eJ12 : J12 = A / (r1 + r2)) :
    A / (2 * L1 / (D1 * S1) + L2 / (D2 * S2)) = J12 / (1 + r1 / (r1 + r2)) := by
  subst eJ12 er2 er1
  field_simp
  ring

/-- The apparent activation energy of the flux, minus the derivative of its logarithm with respect to b, is the mean of E1 and E2 weighted by the resistances of the layers. -/
theorem apparent_activation_energy_eq_resistance_weighted_mean (A p1 p2 b E1 E2 q1 q2 : ℝ) (hA : 0 < A) (hp1 : 0 < p1) (hp2 : 0 < p2) (hb : 0 < b)
    (hE1 : 0 < E1) (hE2 : 0 < E2) (eq1 : q1 = p1 * exp (b * E1))
    (eq2 : q2 = p2 * exp (b * E2)) :
    -deriv (fun b ↦ log (A / (p1 * exp (b * E1) + p2 * exp (b * E2)))) b = (E1 * q1 + E2 * q2) / (q1 + q2) := by
  subst eq2 eq1
  have hder : HasDerivAt (fun b ↦ log (A / (p1 * exp (b * E1) + p2 * exp (b * E2)))) _ b :=
    ((hasDerivAt_const _ A).fun_div ((((hasDerivAt_id' _).mul_const E1).exp.const_mul p1).fun_add (((hasDerivAt_id' _).mul_const E2).exp.const_mul p2)) (by positivity)).log (by positivity)
  rw [hder.deriv]
  field_simp
  ring

end SteadyCopperFluxThroughATwo
